import Mathlib

/-!
# Carrier wind and effective valence of hydrogen in niobium alloy lines

Hydrogen dissolved in vanadium-alloyed niobium lines feels a direct force from the electric field and a wind force from scattered carriers. The model has one spherical, parabolic band of hole-like carriers and elastic scattering. The effective valence is a + b/r, where r is the total resistivity, a the direct valence and b the wind coefficient; z is a measured effective valence. The force is the elementary charge q times the effective valence times the field, and the field is resistivity times current density J. For carriers of density n0, mean free path l0 and Fermi wavenumber k0, the wind valence is n0·l0·sg and the resistivity is hb·k0/(n0·q²·l0), where sg is the transport cross-section of a hydrogen and hb the reduced Planck constant. In this model b = hb·k0·sg/q².
-/

open Real

namespace CarrierWindAndEffectiveValenceOf

/-- For a reading z at resistivity r, the residual of z·r from the line a·r + b, divided by r and squared, equals the squared residual of z from a + b/r. -/
theorem weighted_sq_residual_eq_sq_residual_in_reciprocal_resistivity (a b r z : ℝ) (ha : 0 < a) (hb : 0 < b) (hr : 0 < r) (hz : 0 < z) :
    ((z * r - a * r - b) / r) ^ 2 = (z - a - b / r) ^ 2 := by
  field_simp

/-- For a hydrogen with effective valence a + b/r in the field r·J, the force equals q·J·(a·r + b). -/
theorem force_from_current_density_and_resistivity (q J a b r : ℝ) (hq : 0 < q) (hJ : 0 < J) (ha : 0 < a) (hb : 0 < b) (hr : 0 < r) :
    q * (a + b / r) * (r * J) = q * J * (a * r + b) := by
  field_simp

/-- The wind force on a hydrogen, written as q times the wind valence times the resistivity times J, equals q·J times the wind coefficient hb·k0·sg/q². -/
theorem wind_force_from_current_density_and_cross_section (k0 sg hb q n0 l0 J : ℝ) (hk0 : 0 < k0) (hsg : 0 < sg) (hhb : 0 < hb) (hq : 0 < q)
    (hn0 : 0 < n0) (hl0 : 0 < l0) (hJ : 0 < J) :
    q * (n0 * l0 * sg) * (hb * k0 / (n0 * q ^ 2 * l0)) * J = q * J * (hb * k0 * sg / q ^ 2) := by
  field_simp

end CarrierWindAndEffectiveValenceOf
